import Mathlib

/-!
# Interface dipole and the field dependence of a Schottky barrier

A metal contacts a uniformly doped n-type semiconductor through a thin, charge-free layer of thickness dl and permittivity ei. Interface states of constant density Dn per area and energy are filled up to the metal Fermi level. The semiconductor has permittivity es and is treated in the depletion approximation; Em is the magnitude of its surface field, which points towards the metal. The elementary charge is q.

The barrier phs, in volts, is the height of the conduction band edge at the semiconductor surface above the metal Fermi level, without the image force. PM is the metal work function minus the electron affinity, and PN is the barrier at which the interface states are neutral, both in volts. The weight gs is ei / (ei + q² Dn dl), and the dipole length als is dl es / (ei + q² Dn dl). In the second theorem, a is the dipole length and w the depletion width.
-/

open Real

namespace InterfaceDipoleAndTheFieldDependence

/-- The barrier phs = gs PM + (1 − gs) PN − als Em satisfies the layer voltage equation. In it, PM − phs equals dl/ei times the sum of es Em and the interface-state charge per area, q² Dn (phs − PN). -/
theorem barrier_satisfies_layer_voltage_equation (q Dn dl ei es Em PM PN als gs phs : ℝ) (hq : 0 < q) (hDn : 0 < Dn) (hdl : 0 < dl)
    (hei : 0 < ei) (hes : 0 < es) (hEm : 0 < Em) (hPM : 0 < PM) (hPN : 0 < PN)
    (eals : als = dl * es / (ei + q ^ 2 * Dn * dl)) (egs : gs = ei / (ei + q ^ 2 * Dn * dl))
    (ephs : phs = gs * PM + (1 - gs) * PN - als * Em) :
    PM - phs = dl / ei * (es * Em + q ^ 2 * Dn * (phs - PN)) := by
  subst ephs egs eals
  field_simp
  ring

/-- The rate of change of the barrier with forward voltage, a / (w + a), has the derivative 1/w with respect to the dipole length a at a = 0, with the depletion width w held fixed. -/
theorem deriv_barrier_slope_at_zero_dipole_length (w : ℝ) (hw : 0 < w) (hne : w + 0 ≠ 0) :
    deriv (fun a ↦ a / (w + a)) 0 = 1 / w := by
  have hder : HasDerivAt (fun a ↦ a / (w + a)) _ 0 :=
    (hasDerivAt_id' _).fun_div ((hasDerivAt_id' _).const_add w) (by positivity)
  rw [hder.deriv]
  field_simp
  ring

end InterfaceDipoleAndTheFieldDependence
